import Mathlib

/-!
# Duality in a two-dimensional film: a cosine pattern and coated discs

A film with positive local sheet conductivity σ carries a steady, divergence-free current j = σE. Its dual film has conductivity sg²/σ, where sg is a positive constant; in the specific examples sg is the geometric mean of σ.

In the cosine pattern, σ = sg·exp(b(cos x + cos y)), with amplitude b and with x, y the coordinates multiplied by the pattern's wavenumber. The field points along x and equals exp(−b cos x), in units of its prefactor.

In the other pattern, coated discs of all sizes fill the plane, with core and shell covering equal areas. For core conductivity s1 and shell conductivity s2, the effective conductivity is taken as given by the coated-disc formula sdisc = s2(s2 + 3·s1)/(3·s2 + s1). The symbols p and q are the core and shell conductivities of another such film.
-/

open Real

namespace DualityInATwoDimensionalFilm

/-- In the cosine pattern, the current along x, the product of the conductivity sg·exp(b(cos x + cos y)) and the field exp(−b cos x), has zero derivative with respect to x. -/
theorem cosine_pattern_current_has_zero_x_derivative (x y sg b : ℝ) (hsg : 0 < sg) (hb : 0 < b) :
    deriv (fun x ↦ sg * exp (b * (cos x + cos y)) * exp ((-b) * cos x)) x = 0 := by
  have hder : HasDerivAt (fun x ↦ sg * exp (b * (cos x + cos y)) * exp ((-b) * cos x)) _ x :=
    ((((hasDerivAt_id' _).cos.add_const (cos y)).const_mul b).exp.const_mul sg).fun_mul ((hasDerivAt_id' _).cos.const_mul (-b)).exp
  rw [hder.deriv]
  ring

/-- For core conductivity sg/3 and shell conductivity 3·sg, the coated-disc formula gives 9/7 of the geometric mean sg. -/
theorem coated_disc_formula_with_better_conducting_shell_gives_nine_sevenths (sg : ℝ) (hsg : 0 < sg) :
    3 * sg * (3 * sg + 3 * (sg / 3)) / (3 * (3 * sg) + sg / 3) = 9 * sg / 7 := by
  field_simp
  ring

/-- For core conductivity 3·sg and shell conductivity sg/3, the coated-disc formula gives 7/9 of the geometric mean sg. -/
theorem coated_disc_formula_with_better_conducting_core_gives_seven_ninths (sg : ℝ) (hsg : 0 < sg) :
    sg / 3 * (sg / 3 + 3 * (3 * sg)) / (3 * (sg / 3) + 3 * sg) = 7 * sg / 9 := by
  field_simp
  ring

/-- The coated-disc formula for the dual film, with core sg²/p and shell sg²/q, times the formula for core p and shell q equals sg². The expression is also multiplied and divided by sdisc, which cancels. -/
theorem coated_disc_formula_times_dual_equals_sg_squared (sg s1 s2 p q sdisc : ℝ) (hsg : 0 < sg) (hs1 : 0 < s1) (hs2 : 0 < s2) (hp : 0 < p)
    (hq : 0 < q) (esdisc : sdisc = s2 * (s2 + 3 * s1) / (3 * s2 + s1)) :
    sdisc * (sg ^ 2 / q * (sg ^ 2 / q + 3 * (sg ^ 2 / p)) / (3 * (sg ^ 2 / q) + sg ^ 2 / p)) / sdisc * (q * (q + 3 * p) / (3 * q + p)) = sg ^ 2 := by
  subst esdisc
  field_simp
  ring

end DualityInATwoDimensionalFilm
